import Mathlib

/-!
# Mean test time and test order when testing stops at the first fail

A part goes through a sequence of tests and leaves at its first fail. The order of the tests changes neither their outcomes nor their durations, and the tests are independent unless a link is stated.

p1, p2, p3 and pa, pb, pc are the fail probabilities of tests 1, 2, 3 and A, B, C on a part drawn at random; one minus such a value is the pass probability. t1, t2, t3, ta and tb are the mean durations of the tests with the same label, and t is a fixed duration shared by A, B and C. Q is the probability that a part reaches the earlier of the two tests being exchanged. r is a common ratio of fail probability to mean duration. For a block of tests between A and B, qM is the probability of passing the whole block, and TM is the mean time spent in it once it is entered.
-/

open Real

namespace MeanTestTimeAndTestOrder

/-- For three tests of fixed duration, the mean test time averaged over the possible stopping points equals the sum of the durations, each weighted by the probability of reaching that test. -/
theorem mean_time_from_stopping_points_eq_sum_over_tests_reached (p1 p2 t1 t2 t3 : ℝ) (hp1 : 0 < p1) (hp2 : 0 < p2) (ht1 : 0 < t1) (ht2 : 0 < t2)
    (ht3 : 0 < t3) :
    p1 * t1 + (1 - p1) * p2 * (t1 + t2) + (1 - p1) * (1 - p2) * (t1 + t2 + t3) = t1 + (1 - p1) * t2 + (1 - p1) * (1 - p2) * t3 := by
  ring

/-- For neighbouring tests A and B, the mean time spent on the pair with B first minus that with A first is Q·ta·tb times the difference of the ratios pa/ta and pb/tb. -/
theorem neighbour_swap_time_difference_eq_ratio_difference (pa pb Q ta tb : ℝ) (hpa : 0 < pa) (hpb : 0 < pb) (hQ : 0 < Q) (hta : 0 < ta)
    (htb : 0 < tb) :
    Q * (tb + (1 - pb) * ta) - Q * (ta + (1 - pa) * tb) = Q * ta * tb * (pa / ta - pb / tb) := by
  field_simp
  ring

/-- For three tests, the shares of parts rejected at each test add up to one minus the probability of passing all three. -/
theorem sum_of_rejected_shares_eq_probability_of_any_fail (p1 p2 p3 : ℝ) (hp1 : 0 < p1) (hp2 : 0 < p2) (hp3 : 0 < p3) :
    p1 + (1 - p1) * p2 + (1 - p1) * (1 - p2) * p3 = 1 - (1 - p1) * (1 - p2) * (1 - p3) := by
  ring

/-- If three tests have the same ratio r of fail probability to mean duration, the mean test time is the probability of failing any of them divided by r. -/
theorem mean_time_for_equal_ratios_eq_fail_probability_div_ratio (t1 t2 t3 r : ℝ) (ht1 : 0 < t1) (ht2 : 0 < t2) (ht3 : 0 < t3) (hr : 0 < r) :
    t1 + (1 - r * t1) * t2 + (1 - r * t1) * (1 - r * t2) * t3 = (1 - (1 - r * t1) * (1 - r * t2) * (1 - r * t3)) / r := by
  field_simp
  ring

/-- When tests A and B exchange places across a block of tests, the mean time with B first minus that with A first is Q times a sum that contains the block time TM with the factor pa − pb. -/
theorem time_difference_for_exchange_across_block (pa pb qM Q ta tb TM : ℝ) (hpa : 0 < pa) (hpb : 0 < pb) (hqM : 0 < qM) (hQ : 0 < Q)
    (hta : 0 < ta) (htb : 0 < tb) (hTM : 0 < TM) :
    Q * (tb + (1 - pb) * TM + (1 - pb) * qM * ta) - Q * (ta + (1 - pa) * TM + (1 - pa) * qM * tb) = Q * (tb * (1 - (1 - pa) * qM) - ta * (1 - (1 - pb) * qM) + (pa - pb) * TM) := by
  ring

/-- If B fails exactly when A fails, C fails independently of them and all three tests last equally long, the order A, B, C has a mean test time longer by (1 − pa)·pc·t than the order A, C, B. -/
theorem extra_mean_time_of_redundant_test_before_independent_test (pa pc t : ℝ) (hpa : 0 < pa) (hpc : 0 < pc) (ht : 0 < t) :
    pa * t + (1 - pa) * 3 * t - (pa * t + (1 - pa) * pc * 2 * t + (1 - pa) * (1 - pc) * 3 * t) = (1 - pa) * pc * t := by
  ring

end MeanTestTimeAndTestOrder
